import Mathlib

/-!
# Redox cycling of a single molecule in a nanogap: leg times and Fano factor

A single molecule diffuses between two parallel plane electrodes a distance z apart, with diffusion coefficient D in both oxidation states. It is oxidised at the anode and reduced at the cathode, with rate constants k_a and k_c (length per time). It is a point, does not adsorb and feels no electric field; transfer against the bias is left out.

For an oxidised molecule, x is the distance from the anode divided by z, and t is the time left until reduction. The average ⟨exp(−s t)⟩, with s > 0, is cosh(th x)/(cosh th + th sinh th/kap), where th = z √(s/D) and kap = k_c z/D.

For the full cycle of oxidation and reduction, p = D/(k_a z) and r = D/(k_c z). The Fano factor is the long-time ratio of variance to mean of the number of transferred electrons, equal to the variance of the cycle time divided by its squared mean.
-/

open Real

namespace RedoxCyclingOfASingleMolecule

/-- The average ⟨exp(−s t)⟩ for an oxidised molecule has zero slope in x at the anode, x = 0. This is the boundary condition for reflection. -/
theorem leg_time_transform_reflecting_at_anode (kap th : ℝ) (hkap : 0 < kap) (hth : 0 < th) :
    deriv (fun x ↦ cosh (th * x) / (cosh th + th * sinh th / kap)) 0 = 0 := by
  have hder : HasDerivAt (fun x ↦ cosh (th * x) / (cosh th + th * sinh th / kap)) _ 0 :=
    ((hasDerivAt_id' _).const_mul th).cosh.div_const (cosh th + th * sinh th / kap)
  rw [hder.deriv]
  norm_num

/-- At the cathode, x = 1, the slope of ⟨exp(−s t)⟩ in x equals kap times the difference between 1 and its value there. This is the boundary condition for reduction at a finite rate. -/
theorem leg_time_transform_reactive_at_cathode (kap th : ℝ) (hkap : 0 < kap) (hth : 0 < th) :
    deriv (fun x ↦ cosh (th * x) / (cosh th + th * sinh th / kap)) 1 = kap * (1 - cosh (th * 1) / (cosh th + th * sinh th / kap)) := by
  have hder : HasDerivAt (fun x ↦ cosh (th * x) / (cosh th + th * sinh th / kap)) _ 1 :=
    ((hasDerivAt_id' _).const_mul th).cosh.div_const (cosh th + th * sinh th / kap)
  rw [hder.deriv]
  field_simp
  ring

/-- The variance of the cycle time divided by its squared mean equals 1/3 plus a term that depends on the kinetic parameters p and r. -/
theorem fano_factor_eq_one_third_add_kinetic_term (p r : ℝ) (hp : 0 < p) (hr : 0 < r) :
    (1 / 3 + 2 * (p + r) / 3 + p ^ 2 + r ^ 2) / (1 + p + r) ^ 2 = 1 / 3 + 2 * (p ^ 2 - p * r + r ^ 2) / (3 * (1 + p + r) ^ 2) := by
  field_simp
  ring

/-- The expression p² − p r + r² from the kinetic term of the Fano factor equals the square of p − r/2 plus three quarters of r². -/
theorem kinetic_term_numerator_eq_sum_of_squares (p r : ℝ) (hp : 0 < p) (hr : 0 < r) :
    p ^ 2 - p * r + r ^ 2 = (p - r / 2) ^ 2 + 3 * r ^ 2 / 4 := by
  ring

end RedoxCyclingOfASingleMolecule
